import Mathlib

/-!
# Evaporation window of a laser-heated tip

A laser pulse raises the temperature of a tip above T₀ by a half-Gaussian of standard deviation s and apex height Δ_T, giving the peak temperature T_p = T₀ + Δ_T. Heat diffuses with constant diffusivity D along a uniform, insulated, semi-infinite shank, so the apex rise is Δ_T/√(1 + 2Dt/s²). The evaporation rate is K = ν exp(−Q/(kT)), with apex temperature T, Boltzmann constant k, constant barrier Q and constant prefactor ν.

In the theorems, u = kT_p²/(QΔ_T), w = Δ_T/T_p, and x = t/t_w is time in units of the window time t_w = us²/D. The rate has fallen by the factor e at the time t_G, where Dt_G/s² = (1/(1 − r)² − 1)/2 with r = u/(1 + wu) < 1. Also, ln(K(0)/K(t)) = (T_p/T − 1)/(wu). Derivatives are taken with respect to u at fixed w and x.
-/

open Real

namespace EvaporationWindowOfALaserHeated

/-- For w > 0, the scaled fall time Dt_G/s² = (1/(1 − u/(1 + wu))² − 1)/2 has derivative 1 with respect to u at u = 0. -/
theorem scaled_fall_time_has_unit_slope_at_zero (w : ℝ) (hw : 0 < w) (hne : (1 - 0 / (1 + w * 0)) ^ 2 ≠ 0) (hne1 : 1 + w * 0 ≠ 0) :
    deriv (fun u ↦ (1 / (1 - u / (1 + w * u)) ^ 2 - 1) / 2) 0 = 1 := by
  have hder : HasDerivAt (fun u ↦ (1 / (1 - u / (1 + w * u)) ^ 2 - 1) / 2) _ 0 :=
    (((hasDerivAt_const _ 1).fun_div ((((hasDerivAt_id' _).fun_div (((hasDerivAt_id' _).const_mul w).const_add 1) (by positivity)).const_sub 1).fun_pow 2) (by positivity)).sub_const 1).div_const 2
  rw [hder.deriv]
  ring

/-- For x > 0 and w > 0, the derivative with respect to u at u = 0 of the ratio of peak to apex temperature, T_p/T = 1/(1 − w(1 − 1/√(1 + 2ux))), divided by w, equals the scaled time x. -/
theorem inverse_temperature_slope_over_relative_rise_eq_scaled_time (x w : ℝ) (hx : 0 < x) (hw : 0 < w) (hne : 1 - w * (1 - 1 / √(1 + 2 * 0 * x)) ≠ 0)
    (hne1 : √(1 + 2 * 0 * x) ≠ 0) :
    deriv (fun u ↦ 1 / (1 - w * (1 - 1 / √(1 + 2 * u * x)))) 0 / w = x := by
  have hder : HasDerivAt (fun u ↦ 1 / (1 - w * (1 - 1 / √(1 + 2 * u * x)))) _ 0 :=
    (hasDerivAt_const _ 1).fun_div (((((hasDerivAt_const _ 1).fun_div (((((hasDerivAt_id' _).const_mul 2).mul_const x).const_add 1).sqrt (by positivity)) (by positivity)).const_sub 1).const_mul w).const_sub 1) (by positivity)
  rw [hder.deriv]
  grind

end EvaporationWindowOfALaserHeated
